import Mathlib

/-!
# Dimer share in a monomer–dimer–trimer equilibrium

A substance is present as monomers, dimers and trimers in an ideal mixture at association equilibrium. At monomer concentration m, the dimer concentration is k2·m² and the trimer concentration k3·m³, so k2 and k3 are the constants for formation from free monomers. The dimer share is the fraction of all monomer units that are held in dimers, 2·k2·m² / (m + 2·k2·m² + 3·k3·m³). At fixed temperature it is greatest at m = 1/√(3·k3).

For the temperature dependence, t is the absolute temperature, and the constants have the model form k2 = exp(−a/t) and k3 = exp(−b/t) in fixed units, with both prefactors set to 1. Here a and b are the molar energy changes for forming one dimer and one trimer from free monomers, divided by the gas constant. Both are assumed constant and positive, which restricts the model to association that absorbs energy. hgt is the greatest dimer share at temperature t.
-/

open Real

namespace DimerShareInAMonomerDimer

/-- At the monomer concentration 1/√(3·k3), the dimer share equals k2/(k2 + √(3·k3)). -/
theorem dimer_share_at_inv_sqrt_monomer_concentration (k2 k3 : ℝ) (hk2 : 0 < k2) (hk3 : 0 < k3) :
    2 * k2 * (1 / √(3 * k3)) ^ 2 / (1 / √(3 * k3) + 2 * k2 * (1 / √(3 * k3)) ^ 2 + 3 * k3 * (1 / √(3 * k3)) ^ 3) = k2 / (k2 + √(3 * k3)) := by
  grind

/-- For k2 = exp(−a/t) and k3 = exp(−b/t) with positive a and b, the derivative of the peak dimer share k2/(k2 + √(3·k3)) with respect to temperature is hgt·(1 − hgt)·(2a − b)/(2t²). -/
theorem temperature_derivative_of_peak_dimer_share (a b t hgt : ℝ) (ha : 0 < a) (hb : 0 < b) (ht : 0 < t)
    (ehgt : hgt = exp ((-a) / t) / (exp ((-a) / t) + √(3 * exp ((-b) / t)))) :
    deriv (fun t ↦ exp ((-a) / t) / (exp ((-a) / t) + √(3 * exp ((-b) / t)))) t = hgt * (1 - hgt) * (2 * a - b) / (2 * t ^ 2) := by
  subst ehgt
  have hder : HasDerivAt (fun t ↦ exp ((-a) / t) / (exp ((-a) / t) + √(3 * exp ((-b) / t)))) _ t :=
    ((hasDerivAt_const _ (-a)).fun_div (hasDerivAt_id' _) (by positivity)).exp.fun_div (((hasDerivAt_const _ (-a)).fun_div (hasDerivAt_id' _) (by positivity)).exp.fun_add ((((hasDerivAt_const _ (-b)).fun_div (hasDerivAt_id' _) (by positivity)).exp.const_mul 3).sqrt (by positivity))) (by positivity)
  rw [hder.deriv]
  grind

end DimerShareInAMonomerDimer
